import Mathlib

/-!
# Carrier exclusion in an Auger-limited photoconductor: rate, current and sensitivity derivatives

A weakly n-type HgCdTe layer carries current from a contact that injects no holes to one that collects them. The premises are drift without diffusion, constant mobilities, local neutrality, nondegenerate carriers and Auger-1 processes alone.

nI is the intrinsic density, tI the small-signal Auger-1 lifetime of intrinsic material, and dl the equal excess of electron and hole densities over nI. B is the electron mobility μₙ divided by the hole mobility, and v the hole density divided by the donor density. L0 and J0 are the layer length and current density, in units where an assumed conductivity profile is 1 + x/J0 at distance x from the non-injecting contact.

S0 and Sx are the layer's conductivities in the limits of small and large current. fs is the equilibrium electron density divided by the donor density, ks = B·S0/(Sx(B + 1)), As = ks(2fs − 1)/(2fs(fs − 1)), and N2 = (qμₙnI)², with elementary charge q.
-/

open Real

namespace CarrierExclusionInAnAugerLimited

/-- The derivative of the net Auger-1 recombination rate of intrinsic material with respect to the excess density dl is 1/tI at dl = 0. -/
theorem deriv_net_recombination_at_intrinsic_equilibrium (nI tI : ℝ) (hnI : 0 < nI) (htI : 0 < tI) :
    deriv (fun dl ↦ (nI + dl) * ((nI + dl) ^ 2 - nI ^ 2) / (2 * nI ^ 2 * tI)) 0 = 1 / tI := by
  have hder : HasDerivAt (fun dl ↦ (nI + dl) * ((nI + dl) ^ 2 - nI ^ 2) / (2 * nI ^ 2 * tI)) _ 0 :=
    (((hasDerivAt_id' _).const_add nI).fun_mul ((((hasDerivAt_id' _).const_add nI).fun_pow 2).sub_const (nI ^ 2))).div_const (2 * nI ^ 2 * tI)
  rw [hder.deriv]
  field_simp
  ring

/-- The fraction of the current carried by holes, v/(B + (B + 1)v), has the derivative B/(B + (B + 1)v)² with respect to v. -/
theorem deriv_hole_current_fraction (B v : ℝ) (hB : 0 < B) (hv : 0 < v) :
    deriv (fun v ↦ v / (B + (B + 1) * v)) v = B / (B + (B + 1) * v) ^ 2 := by
  have hder : HasDerivAt (fun v ↦ v / (B + (B + 1) * v)) _ v :=
    (hasDerivAt_id' _).fun_div (((hasDerivAt_id' _).const_mul (B + 1)).const_add B) (by positivity)
  rw [hder.deriv]
  ring

/-- For the conductivity profile 1 + x/J0, the derivative of the layer voltage J0² ln(1 + L0/J0) with respect to J0 is twice the voltage divided by J0, minus L0 divided by the conductivity at the hole-collecting contact. -/
theorem deriv_voltage_for_linear_conductivity_profile (L0 J0 : ℝ) (hL0 : 0 < L0) (hJ0 : 0 < J0) :
    deriv (fun J0 ↦ J0 ^ 2 * log (1 + L0 / J0)) J0 = 2 * J0 * log (1 + L0 / J0) - L0 / (1 + L0 / J0) := by
  have hder : HasDerivAt (fun J0 ↦ J0 ^ 2 * log (1 + L0 / J0)) _ J0 :=
    ((hasDerivAt_id' _).fun_pow 2).fun_mul ((((hasDerivAt_const _ L0).fun_div (hasDerivAt_id' _) (by positivity)).const_add 1).log (by positivity))
  rw [hder.deriv]
  field_simp
  ring

/-- At fixed Sx and B, the relative change of fs per small relative change of S0 is ks/fs. -/
theorem relative_sensitivity_of_density_ratio_to_low_current_conductivity (B S0 Sx fs ks : ℝ) (hB : 0 < B) (hS0 : 0 < S0) (hSx : 0 < Sx)
    (efs : fs = (B * S0 / Sx + 1) / (B + 1)) (eks : ks = B * S0 / (Sx * (B + 1))) :
    S0 * deriv (fun S0 ↦ (B * S0 / Sx + 1) / (B + 1)) S0 / fs = ks / fs := by
  subst eks efs
  have hder : HasDerivAt (fun S0 ↦ (B * S0 / Sx + 1) / (B + 1)) _ S0 :=
    ((((hasDerivAt_id' _).const_mul B).div_const Sx).add_const 1).div_const (B + 1)
  rw [hder.deriv]
  field_simp

/-- At fixed Sx and B, half the relative change of N2 per small relative change of S0 is As, provided that fs differs from 1. -/
theorem half_relative_sensitivity_of_squared_intrinsic_density (B S0 Sx fs ks As N2 : ℝ) (hB : 0 < B) (hS0 : 0 < S0) (hSx : 0 < Sx)
    (hne : 2 * fs * (fs - 1) ≠ 0) (hne1 : 2 * N2 ≠ 0)
    (efs : fs = (B * S0 / Sx + 1) / (B + 1)) (eks : ks = B * S0 / (Sx * (B + 1)))
    (eAs : As = ks * (2 * fs - 1) / (2 * fs * (fs - 1))) (eN2 : N2 = Sx ^ 2 * fs * (fs - 1)) :
    S0 * deriv (fun S0 ↦ Sx ^ 2 * ((B * S0 / Sx + 1) / (B + 1)) * ((B * S0 / Sx + 1) / (B + 1) - 1)) S0 / (2 * N2) = As := by
  subst eN2 eAs eks efs
  have hder : HasDerivAt (fun S0 ↦ Sx ^ 2 * ((B * S0 / Sx + 1) / (B + 1)) * ((B * S0 / Sx + 1) / (B + 1) - 1)) _ S0 :=
    ((((((hasDerivAt_id' _).const_mul B).div_const Sx).add_const 1).div_const (B + 1)).const_mul (Sx ^ 2)).fun_mul ((((((hasDerivAt_id' _).const_mul B).div_const Sx).add_const 1).div_const (B + 1)).sub_const 1)
  rw [hder.deriv]
  field_simp
  ring

end CarrierExclusionInAnAugerLimited
